import Mathlib

/-!
# Hanle effect in molecular fluorescence: branch coefficients, zero-field polarisation and Landé factor

Weak, broadband, linearly polarised light excites a molecule from an unpolarised level. It fluoresces without collisions or hyperfine structure; both steps are electric dipole transitions. J is the excited level's angular momentum, M its projection, X = J(J+1), and Kq the mean of (M²−X/3)² over sublevels. Branches R, Q, P have J minus the lower level's angular momentum equal to +1, 0, −1. For light polarised along the quantisation axis, sublevel M has line strength, relative to the mean, 1+a(M²−X/3), with alignment coefficient a = aR, aQ, aP. WQQ, WRR, WPP, WQP, WQR are polarisability factors W = a·a′·Kq/2 for the named absorption (a) and emission (a′) branches. Viewed perpendicular to the exciting electric vector, the zero-field polarisation (the Hanle curve's height) is 3W/(2+W). In Hund's case (b), Nq is the angular momentum without spin, Sq the spin, Lq the axial orbital projection Λ.
-/

open Real

namespace HanleEffectInMolecularFluorescenceBranch

/-- The Q-branch strength M², divided by its mean X/3, equals 1 + aQ(M² − X/3) with aQ = 3/X. -/
theorem q_branch_strength_in_alignment_form (J M X aQ : ℝ) (hJ : 0 < J) (eX : X = J * (J + 1)) (eaQ : aQ = 3 / X) :
    M ^ 2 / (X / 3) = 1 + aQ * (M ^ 2 - X / 3) := by
  subst eaQ eX
  field_simp
  ring

/-- The R-branch strength J² − M², divided by its nonzero mean J(2J − 1)/3, equals 1 + aR(M² − X/3) with aR = −3/[J(2J − 1)]. -/
theorem r_branch_strength_in_alignment_form (J M X aR : ℝ) (hJ : 0 < J) (hne : J * (2 * J - 1) ≠ 0) (hne1 : J * (2 * J - 1) / 3 ≠ 0)
    (eX : X = J * (J + 1)) (eaR : aR = (-3) / (J * (2 * J - 1))) :
    (J ^ 2 - M ^ 2) / (J * (2 * J - 1) / 3) = 1 + aR * (M ^ 2 - X / 3) := by
  subst eaR eX
  grind

/-- The P-branch strength (J + 1)² − M², divided by its mean (J + 1)(2J + 3)/3, equals 1 + aP(M² − X/3) with aP = −3/[(J + 1)(2J + 3)]. -/
theorem p_branch_strength_in_alignment_form (J M X aP : ℝ) (hJ : 0 < J) (eX : X = J * (J + 1))
    (eaP : aP = (-3) / ((J + 1) * (2 * J + 3))) :
    ((J + 1) ^ 2 - M ^ 2) / ((J + 1) * (2 * J + 3) / 3) = 1 + aP * (M ^ 2 - X / 3) := by
  subst eaP eX
  field_simp
  ring

/-- The expression X(3X − 1)/15 − X²/9, which is the mean of M⁴ minus the squared mean of M², factorises as Kq = X(2J − 1)(2J + 3)/45. -/
theorem variance_of_m_squared_factorises (J X Kq : ℝ) (hJ : 0 < J) (eX : X = J * (J + 1))
    (eKq : Kq = X * (2 * J - 1) * (2 * J + 3) / 45) :
    X * (3 * X - 1) / 15 - X ^ 2 / 9 = Kq := by
  subst eKq eX
  ring

/-- For absorption and emission both in the Q branch, the polarisability factor aQ²·Kq/2 equals (2J − 1)(2J + 3)/[10J(J + 1)]. -/
theorem polarisability_factor_qq (J X Kq WQQ aQ : ℝ) (hJ : 0 < J) (eX : X = J * (J + 1))
    (eKq : Kq = X * (2 * J - 1) * (2 * J + 3) / 45)
    (eWQQ : WQQ = (2 * J - 1) * (2 * J + 3) / (10 * J * (J + 1))) (eaQ : aQ = 3 / X) :
    aQ * aQ * Kq / 2 = WQQ := by
  subst eaQ eWQQ eKq eX
  field_simp
  ring

/-- For absorption and emission both in the R branch, with J ≠ 1/2, the polarisability factor aR²·Kq/2 equals (J + 1)(2J + 3)/[10J(2J − 1)]. -/
theorem polarisability_factor_rr (J X Kq WRR aR : ℝ) (hJ : 0 < J) (hne : 10 * J * (2 * J - 1) ≠ 0)
    (hne1 : J * (2 * J - 1) ≠ 0) (eX : X = J * (J + 1))
    (eKq : Kq = X * (2 * J - 1) * (2 * J + 3) / 45)
    (eWRR : WRR = (J + 1) * (2 * J + 3) / (10 * J * (2 * J - 1)))
    (eaR : aR = (-3) / (J * (2 * J - 1))) :
    aR * aR * Kq / 2 = WRR := by
  subst eaR eWRR eKq eX
  field_simp
  ring

/-- For the pair RR, the zero-field polarisation 3·WRR/(2 + WRR) equals (J + 1)(2J + 3)/(14J² − 5J + 1), provided the denominators are nonzero. -/
theorem zero_field_polarisation_rr (J WRR : ℝ) (hJ : 0 < J) (hne : 10 * J * (2 * J - 1) ≠ 0) (hne1 : 2 + WRR ≠ 0)
    (hne2 : 14 * J ^ 2 - 5 * J + 1 ≠ 0)
    (eWRR : WRR = (J + 1) * (2 * J + 3) / (10 * J * (2 * J - 1))) :
    3 * WRR / (2 + WRR) = (J + 1) * (2 * J + 3) / (14 * J ^ 2 - 5 * J + 1) := by
  subst eWRR
  grind

/-- For absorption and emission both in the P branch, the polarisability factor aP²·Kq/2 equals J(2J − 1)/[10(J + 1)(2J + 3)]. -/
theorem polarisability_factor_pp (J X Kq WPP aP : ℝ) (hJ : 0 < J) (eX : X = J * (J + 1))
    (eKq : Kq = X * (2 * J - 1) * (2 * J + 3) / 45)
    (eWPP : WPP = J * (2 * J - 1) / (10 * (J + 1) * (2 * J + 3)))
    (eaP : aP = (-3) / ((J + 1) * (2 * J + 3))) :
    aP * aP * Kq / 2 = WPP := by
  subst eaP eWPP eKq eX
  field_simp
  ring

/-- For the pair QR, given WQR = −(2J + 3)/(10J), the zero-field polarisation 3·WQR/(2 + WQR) equals −(2J + 3)/(6J − 1), provided the denominators are nonzero. -/
theorem zero_field_polarisation_qr (J WQR : ℝ) (hJ : 0 < J) (hne : 2 + WQR ≠ 0) (hne1 : 6 * J - 1 ≠ 0)
    (eWQR : WQR = (-(2 * J + 3)) / (10 * J)) :
    3 * WQR / (2 + WQR) = (-(2 * J + 3)) / (6 * J - 1) := by
  subst eWQR
  grind

/-- For absorption in the Q branch and emission in the P branch, the polarisability factor aQ·aP·Kq/2 equals −(2J − 1)/[10(J + 1)]. -/
theorem polarisability_factor_qp (J X Kq WQP aP aQ : ℝ) (hJ : 0 < J) (eX : X = J * (J + 1))
    (eKq : Kq = X * (2 * J - 1) * (2 * J + 3) / 45)
    (eWQP : WQP = (-(2 * J - 1)) / (10 * (J + 1)))
    (eaP : aP = (-3) / ((J + 1) * (2 * J + 3))) (eaQ : aQ = 3 / X) :
    aQ * aP * Kq / 2 = WQP := by
  subst eaQ eaP eWQP eKq eX
  field_simp
  ring

/-- For the pair QP, the zero-field polarisation 3·WQP/(2 + WQP) equals −(2J − 1)/(6J + 7). -/
theorem zero_field_polarisation_qp (J WQP : ℝ) (hJ : 0 < J) (hne : 2 + WQP ≠ 0)
    (eWQP : WQP = (-(2 * J - 1)) / (10 * (J + 1))) :
    3 * WQP / (2 + WQP) = (-(2 * J - 1)) / (6 * J + 7) := by
  subst eWQP
  grind

/-- For J = Nq + Sq with Nq, Sq and Lq positive, the Hund's case (b) Landé factor [Lq²(X + Y − Z)/Y + 2(X + Z − Y)]/(2X), where Y = Nq(Nq + 1) and Z = Sq(Sq + 1), reduces to [2Sq + Lq²/(Nq + 1)]/(Nq + Sq). -/
theorem case_b_lande_factor_for_j_eq_n_plus_s (Nq Sq Lq : ℝ) (hNq : 0 < Nq) (hSq : 0 < Sq) (hLq : 0 < Lq) :
    (Lq ^ 2 * ((Nq + Sq) * (Nq + Sq + 1) + Nq * (Nq + 1) - Sq * (Sq + 1)) / (Nq * (Nq + 1)) + 2 * ((Nq + Sq) * (Nq + Sq + 1) + Sq * (Sq + 1) - Nq * (Nq + 1))) / (2 * ((Nq + Sq) * (Nq + Sq + 1))) = (2 * Sq + Lq ^ 2 / (Nq + 1)) / (Nq + Sq) := by
  field_simp
  ring

end HanleEffectInMolecularFluorescenceBranch
